import Mathlib

/-!
# Hot-carrier extraction from a photoelectrode with two spectral lines

A photoelectrode absorbs and emits photons of two energies, ea and eb, with net absorption rates ja and jb. Each net absorbed photon supplies one electron–hole pair, and no heat passes to the lattice. The hot carriers share the thermal energy th (Boltzmann constant times their temperature) and the splitting dm of their electrochemical potentials, here taken as positive. Selective contacts pass pairs of one energy es reversibly to redox couples with the thermal energy tc. The free energy delivered per pair, which is the splitting at the redox couples, is dm·tc/th + es·(1 − tc/th). With two lines, the balances of particles and energy set the extraction rate to ja + jb and es to (ja·ea + jb·eb)/(ja + jb).
-/

open Real

namespace HotCarrierExtractionFromAPhotoelectrode

/-- For a carrier with half the pair energy es and half the splitting, the Fermi–Dirac occupation is the same in the hot gas as at the redox couples, where the splitting is the free energy delivered per pair. -/
theorem fermi_occupation_equal_in_hot_gas_and_at_redox_couples (th dm tc es : ℝ) (hth : 0 < th) (hdm : 0 < dm) (htc : 0 < tc) (hes : 0 < es) :
    1 / (exp ((es - dm) / (2 * th)) + 1) = 1 / (exp ((es - (dm * tc / th + es * (1 - tc / th))) / (2 * tc)) + 1) := by
  grind

/-- The extraction rate times the free energy delivered per pair is a sum of one term for each spectral line. Each term is the net absorption rate of the line times its photon energy reduced by tc/th times the difference between photon energy and dm. -/
theorem extracted_power_eq_sum_over_lines (ja jb ea eb th dm tc : ℝ) (hja : 0 < ja) (hjb : 0 < jb) (hea : 0 < ea) (heb : 0 < eb)
    (hth : 0 < th) (hdm : 0 < dm) (htc : 0 < tc) :
    (ja + jb) * (dm * tc / th + (ja * ea + jb * eb) / (ja + jb) * (1 - tc / th)) = ja * (ea - tc * (ea - dm) / th) + jb * (eb - tc * (eb - dm) / th) := by
  field_simp
  ring

end HotCarrierExtractionFromAPhotoelectrode
